import Mathlib

/-!
# Vapour saturation and solid depletion in a trimethylindium bed

Carrier gas enters a uniformly packed bed of solid trimethylindium free of its vapour and moves in plug flow at constant temperature and pressure. The vapour is dilute and its storage in the voids is neglected. Where solid remains, it sublimes at a rate proportional to the shortfall s = 1 − y/yₛ, with y the vapour mole fraction and yₛ its saturated value. An exhausted zone grows from the inlet.

x is the distance from the bed inlet, and lam is the saturation length, over which s falls by the factor e where solid remains. Lb is the position of the depletion front, the edge of the exhausted zone. v is the time since the start of flow divided by the time the solid at the inlet lasts. From v = 1 on, the front stands at lam·(v − 1). The profiles apply at and beyond the front.
-/

open Real

namespace VapourSaturationAndSolidDepletionIn

/-- For a fixed front position Lb, the shortfall from saturation exp(−(x − Lb)/lam) has a derivative with respect to position x equal to minus itself divided by the saturation length. -/
theorem deriv_shortfall_wrt_position (x lam Lb : ℝ) (hx : 0 < x) (hlam : 0 < lam) (hLb : 0 < Lb) :
    deriv (fun x ↦ exp ((-(x - Lb)) / lam)) x = (-exp ((-(x - Lb)) / lam)) / lam := by
  have hder : HasDerivAt (fun x ↦ exp ((-(x - Lb)) / lam)) _ x :=
    (((hasDerivAt_id' _).sub_const Lb).fun_neg.div_const lam).exp
  rw [hder.deriv]
  ring

/-- At a fixed position x, the fraction of local solid left, 1 − exp(−x/lam + v − 1), has a derivative with respect to the dimensionless time v equal to minus the local shortfall from saturation, exp(−x/lam + v − 1). -/
theorem deriv_remaining_solid_fraction_wrt_time (x v lam : ℝ) (hx : 0 < x) (hv : 0 < v) (hlam : 0 < lam) :
    deriv (fun v ↦ 1 - exp ((-x) / lam + v - 1)) v = -exp ((-x) / lam + v - 1) := by
  have hder : HasDerivAt (fun v ↦ 1 - exp ((-x) / lam + v - 1)) _ v :=
    (((hasDerivAt_id' _).const_add ((-x) / lam)).sub_const 1).exp.const_sub 1
  rw [hder.deriv]
  ring

end VapourSaturationAndSolidDepletionIn
